import Mathlib

/-!
# The Carnahan–Starling equation of state for hard spheres

Identical classical hard spheres of diameter d and volume v = πd³/6 form a homogeneous fluid of number density ρ and packing fraction eta = η = ρv. The compressibility factor P/(ρkT) has the virial series 1 + Σ bₙηⁿ⁻¹ (n ≥ 2), where bₙ = Bₙ/vⁿ⁻¹ are the reduced virial coefficients; the order n is treated as a real number. The Carnahan–Starling approximation postulates that bₙ is quadratic in n with b₂ = 4, b₃ = 10, b₄ = 18. Zcs = (1 + η + η² − η³)/(1 − η)³ is its compressibility factor, and gc its radial distribution function at contact. The Percus–Yevick direct correlation function at distance xd, x < 1, is taken as known: c = −λ₁ + 6ηλ₂x − (η/2)λ₁x³, with λ₁ = (1 + 2η)²/(1 − η)⁴ and λ₂ = (1 + η/2)²/(1 − η)⁴. Zv is the Percus–Yevick compressibility factor from the virial route.
-/

open Real

namespace TheCarnahanStarlingEquationOfState

/-- The expression (16π²/9)d⁶(1/3 − 3/16 + 1/96), which results from integrating the overlap volume for the third virial coefficient B₃, equals (5π²/18)d⁶. -/
theorem third_virial_coefficient_terms_sum (d : ℝ) (hd : 0 < d) :
    16 * π ^ 2 / 9 * d ^ 6 * (1 / 3 - 3 / 16 + 1 / 96) = 5 * π ^ 2 / 18 * d ^ 6 := by
  ring

/-- The third virial coefficient (5π²/18)d⁶ is ten times the square of the sphere volume πd³/6, that is, b₃ = 10. -/
theorem third_virial_coefficient_eq_ten_sphere_volume_sq (d : ℝ) (hd : 0 < d) :
    5 * π ^ 2 / 18 * d ^ 6 = 10 * (π * d ^ 3 / 6) ^ 2 := by
  ring

/-- Newton's interpolation polynomial through b₂ = 4, b₃ = 10 and b₄ = 18 equals n² + n − 2. -/
theorem interpolated_virial_coefficient_eq_quadratic (n : ℝ) (hn : 0 < n) :
    4 + 6 * (n - 2) + (n - 2) * (n - 3) = n ^ 2 + n - 2 := by
  ring

/-- The Carnahan–Starling coefficient n² + n − 2 equals j² + 3j, where j = n − 1 is the power of η that it multiplies. -/
theorem virial_coefficient_in_shifted_index (n : ℝ) (hn : 0 < n) :
    (n - 1) ^ 2 + 3 * (n - 1) = n ^ 2 + n - 2 := by
  ring

/-- Applying η d/dη to 1/(1 − η), the closed form of the geometric series, gives η/(1 − η)². -/
theorem eta_mul_deriv_geometric_closed_form (eta : ℝ) (heta : 0 < eta) (hne : 1 - eta ≠ 0) (hne1 : (1 - eta) ^ 2 ≠ 0) :
    eta * deriv (fun eta ↦ 1 / (1 - eta)) eta = eta / (1 - eta) ^ 2 := by
  have hder : HasDerivAt (fun eta ↦ 1 / (1 - eta)) _ eta :=
    (hasDerivAt_const _ 1).fun_div ((hasDerivAt_id' _).const_sub 1) hne
  rw [hder.deriv]
  ring

/-- Applying η d/dη to η/(1 − η)² gives η(1 + η)/(1 − η)³. -/
theorem eta_mul_deriv_geometric_closed_form_second_step (eta : ℝ) (heta : 0 < eta) (hne : (1 - eta) ^ 2 ≠ 0) (hne1 : (1 - eta) ^ 3 ≠ 0) :
    eta * deriv (fun eta ↦ eta / (1 - eta) ^ 2) eta = eta * (1 + eta) / (1 - eta) ^ 3 := by
  have hder : HasDerivAt (fun eta ↦ eta / (1 - eta) ^ 2) _ eta :=
    (hasDerivAt_id' _).fun_div (((hasDerivAt_id' _).const_sub 1).fun_pow 2) hne
  rw [hder.deriv]
  grind

/-- The ideal-gas term 1 and the terms η(1 + η)/(1 − η)³ and 3η/(1 − η)², the closed forms of Σ j²ηʲ and 3Σ jηʲ, add up to the Carnahan–Starling compressibility factor. -/
theorem closed_form_sums_add_to_carnahan_starling (eta Zcs : ℝ) (heta : 0 < eta) (hne : (1 - eta) ^ 3 ≠ 0) (hne1 : (1 - eta) ^ 2 ≠ 0)
    (eZcs : Zcs = (1 + eta + eta ^ 2 - eta ^ 3) / (1 - eta) ^ 3) :
    1 + eta * (1 + eta) / (1 - eta) ^ 3 + 3 * eta / (1 - eta) ^ 2 = Zcs := by
  subst eZcs
  grind

/-- The Carnahan–Starling compressibility factor minus its ideal-gas value 1 equals (4η − 2η²)/(1 − η)³. -/
theorem carnahan_starling_excess_compressibility_factor (eta Zcs : ℝ) (heta : 0 < eta) (hne : (1 - eta) ^ 3 ≠ 0)
    (eZcs : Zcs = (1 + eta + eta ^ 2 - eta ^ 3) / (1 - eta) ^ 3) :
    Zcs - 1 = (4 * eta - 2 * eta ^ 2) / (1 - eta) ^ 3 := by
  subst eZcs
  grind

/-- With the contact value gc = (1 − η/2)/(1 − η)³, the virial-theorem expression 1 + 4η·gc equals the Carnahan–Starling compressibility factor. -/
theorem contact_value_reproduces_carnahan_starling (eta Zcs gc : ℝ) (heta : 0 < eta) (hne : (1 - eta) ^ 3 ≠ 0)
    (eZcs : Zcs = (1 + eta + eta ^ 2 - eta ^ 3) / (1 - eta) ^ 3)
    (egc : gc = (1 - eta / 2) / (1 - eta) ^ 3) :
    1 + 4 * eta * gc = Zcs := by
  subst egc eZcs
  grind

/-- The negative of the Percus–Yevick polynomial c, evaluated at contact (x = 1), equals (1 + η/2)/(1 − η)². -/
theorem percus_yevick_direct_correlation_at_contact (eta : ℝ) (heta : 0 < eta) (hne : (1 - eta) ^ 4 ≠ 0) (hne1 : (1 - eta) ^ 2 ≠ 0) :
    -((-((1 + 2 * eta) ^ 2 / (1 - eta) ^ 4)) + 6 * eta * ((1 + eta / 2) ^ 2 / (1 - eta) ^ 4) * 1 - eta / 2 * ((1 + 2 * eta) ^ 2 / (1 - eta) ^ 4) * 1 ^ 3) = (1 + eta / 2) / (1 - eta) ^ 2 := by
  grind

/-- With the Percus–Yevick polynomial c evaluated at contact (x = 1), the virial-route expression 1 − 4ηc equals Zv = (1 + 2η + 3η²)/(1 − η)². -/
theorem percus_yevick_virial_compressibility_factor (eta Zv : ℝ) (heta : 0 < eta) (hne : (1 - eta) ^ 2 ≠ 0) (hne1 : (1 - eta) ^ 4 ≠ 0)
    (eZv : Zv = (1 + 2 * eta + 3 * eta ^ 2) / (1 - eta) ^ 2) :
    1 - 4 * eta * ((-((1 + 2 * eta) ^ 2 / (1 - eta) ^ 4)) + 6 * eta * ((1 + eta / 2) ^ 2 / (1 - eta) ^ 4) * 1 - eta / 2 * ((1 + 2 * eta) ^ 2 / (1 - eta) ^ 4) * 1 ^ 3) = Zv := by
  subst eZv
  grind

/-- The Carnahan–Starling coefficient n² + n − 2 factors as (n − 1)(n + 2). -/
theorem virial_coefficient_factorization (n : ℝ) (hn : 0 < n) :
    (n - 1) * (n + 2) = n ^ 2 + n - 2 := by
  ring

end TheCarnahanStarlingEquationOfState
